import Mathlib

/-!
# Interstitial and vacancy excesses in radiation-enhanced diffusion

A beam creates interstitial–vacancy pairs at rate Gs per volume in a uniform crystal. The dilute defects (diffusivities Di, Dv; equilibrium concentrations ni, nv; excess concentrations dci, dcv with time derivatives rateI, rateV) recombine with coefficient ks, form thermally at rate ks·ni·nv, and are lost to fixed sinks of strength Ss at rates Di·Ss·dci and Dv·Ss·dcv. In steady state Di·dci = Dv·dcv, called yy. With Ks = Di·Dv/ks, and neglecting recombination with thermal defects, yy is the positive root of yy²/Ks + Ss·yy = Gs.

An absorber is a sphere of radius brad in a steady diffusion field with diffusivity Dd and concentration nsurf at its surface, ninf far away; rho is the distance from its centre.

A trace dopant diffuses by interstitial and vacancy mechanisms, each proportional to its defect's total concentration; fs is the interstitial share in equilibrium.
-/

open Real

namespace InterstitialAndVacancyExcessesInRadiation

/-- The concentration profile ninf − (ninf − nsurf)·brad/rho around a spherical absorber equals nsurf at the surface rho = brad. -/
theorem concentration_profile_takes_surface_value (brad ninf nsurf : ℝ) (hbrad : 0 < brad) (hninf : 0 < ninf) (hnsurf : 0 < nsurf) :
    ninf - (ninf - nsurf) * brad / brad = nsurf := by
  field_simp
  ring

/-- For the profile ninf − (ninf − nsurf)·brad/rho, the inward current given by Fick's law through a sphere of radius rho is 4π·brad·Dd·(ninf − nsurf), independent of rho. -/
theorem diffusion_current_into_spherical_absorber (rho brad ninf nsurf Dd : ℝ) (hrho : 0 < rho) (hbrad : 0 < brad) (hninf : 0 < ninf)
    (hnsurf : 0 < nsurf) (hDd : 0 < Dd) :
    4 * π * rho ^ 2 * Dd * deriv (fun rho ↦ ninf - (ninf - nsurf) * brad / rho) rho = 4 * π * brad * Dd * (ninf - nsurf) := by
  have hder : HasDerivAt (fun rho ↦ ninf - (ninf - nsurf) * brad / rho) _ rho :=
    ((hasDerivAt_const _ ((ninf - nsurf) * brad)).fun_div (hasDerivAt_id' _) (by positivity)).const_sub ninf
  rw [hder.deriv]
  field_simp
  ring

/-- When the vacancy balance is subtracted from the interstitial balance, generation and recombination cancel, leaving rateI − rateV = −Ss·(Di·dci − Dv·dcv). -/
theorem difference_of_defect_rates_depends_only_on_sink_losses (Gs Ss ks Di Dv ni nv dci dcv rateI rateV : ℝ) (hGs : 0 < Gs) (hSs : 0 < Ss)
    (hks : 0 < ks) (hDi : 0 < Di) (hDv : 0 < Dv) (hni : 0 < ni) (hnv : 0 < nv)
    (hdci : 0 < dci) (hdcv : 0 < dcv)
    (erateI : rateI = Gs - ks * ((ni + dci) * (nv + dcv) - ni * nv) - Di * Ss * dci)
    (erateV : rateV = Gs - ks * ((ni + dci) * (nv + dcv) - ni * nv) - Dv * Ss * dcv) :
    rateI - rateV = (-Ss) * (Di * dci - Dv * dcv) := by
  subst erateV erateI
  ring

/-- With the excesses yy/Di and yy/Dv, the product of the total interstitial and vacancy concentrations exceeds its equilibrium value by (yy² + (Di·ni + Dv·nv)·yy)/(Di·Dv). -/
theorem excess_concentration_product_is_quadratic (Di Dv ni nv yy : ℝ) (hDi : 0 < Di) (hDv : 0 < Dv) (hni : 0 < ni) (hnv : 0 < nv)
    (hyy : 0 < yy) :
    (ni + yy / Di) * (nv + yy / Dv) - ni * nv = (yy ^ 2 + (Di * ni + Dv * nv) * yy) / (Di * Dv) := by
  field_simp
  ring

/-- At the generation rate Gs = 2·Ks·Ss², the steady value yy = (Ks·Ss/2)·(√(1 + 4·Gs/(Ks·Ss²)) − 1), which neglects recombination with thermal defects, gives Ss·yy/Gs = 1/2: half of the generated defects end at sinks. -/
theorem generation_rate_at_which_half_of_defects_reach_sinks (Ks Ss : ℝ) (hKs : 0 < Ks) (hSs : 0 < Ss) :
    Ss * (Ks * Ss / 2 * (√(1 + 4 * (2 * Ks * Ss ^ 2) / (Ks * Ss ^ 2)) - 1)) / (2 * Ks * Ss ^ 2) = 1 / 2 := by
  field_simp
  ring

/-- With the excesses yy/Di and yy/Dv, the dopant diffusivity relative to equilibrium, which weights each defect's ratio of total to equilibrium concentration by fs and 1 − fs respectively, equals 1 + yy·(fs/(Di·ni) + (1 − fs)/(Dv·nv)). -/
theorem dopant_diffusivity_enhancement_from_defect_excesses (Di Dv ni nv yy fs : ℝ) (hDi : 0 < Di) (hDv : 0 < Dv) (hni : 0 < ni) (hnv : 0 < nv)
    (hyy : 0 < yy) (hfs : 0 < fs) :
    fs * (ni + yy / Di) / ni + (1 - fs) * (nv + yy / Dv) / nv = 1 + yy * (fs / (Di * ni) + (1 - fs) / (Dv * nv)) := by
  field_simp
  ring

end InterstitialAndVacancyExcessesInRadiation
